import Mathlib

/-!
# Lateral diffusion in a front-illuminated silicon array

Light with a sinusoidal ripple of angular spatial frequency k enters a silicon array with absorption coefficient al. All electrons generated in the depletion layer, of width w, are collected. Below lies an infinitely thick, field-free base with electron diffusivity D and diffusion length L; its edge absorbs every arriving electron. The ripple has effective diffusion length Lₖ, with 1/Lₖ² = 1/L² + k².

The variable s is depth below the depletion edge. For al·Lₖ = 1, the electron density ripple amplitude per unit light modulation, nₖ, is taken as given by D·nₖ/Φ = s·exp(−al·(w + s))/2, where Φ is the mean photon flux density entering.

The diffusion modulation transfer function (MTF) is taken as (1 − y·qk)/(1 − y·q0), where y = exp(−al·w) is the fraction of light reaching the base, qk = 1/(1 + al·Lₖ) and q0 = 1/(1 + al·L).
-/

open Real

namespace LateralDiffusionInAFrontIlluminated

/-- The scaled ripple density s·exp(−al·(w + s))/2, which applies when the effective diffusion length equals the absorption length 1/al, has slope exp(−al·w)/2 at the depletion edge s = 0. This slope is the ripple amplitude of the electron flux into the depletion layer, per unit light modulation and divided by Φ. -/
theorem ripple_flux_at_depletion_edge_for_equal_lengths (al w : ℝ) (hal : 0 < al) (hw : 0 < w) :
    deriv (fun s ↦ s * exp ((-al) * (w + s)) / 2) 0 = exp ((-al) * w) / 2 := by
  have hder : HasDerivAt (fun s ↦ s * exp ((-al) * (w + s)) / 2) _ 0 :=
    ((hasDerivAt_id' _).fun_mul (((hasDerivAt_id' _).const_add w).const_mul (-al)).exp).div_const 2
  rw [hder.deriv]
  ring

/-- At fixed qk and q0, and where 1 − y·q0 ≠ 0, the derivative of the diffusion MTF (1 − y·qk)/(1 − y·q0) with respect to the fraction y of light reaching the base is −(qk − q0)/(1 − y·q0)². -/
theorem mtf_derivative_wrt_light_fraction_reaching_base (y q0 qk : ℝ) (hy : 0 < y) (hq0 : 0 < q0) (hqk : 0 < qk) (hne : 1 - y * q0 ≠ 0)
    (hne1 : (1 - y * q0) ^ 2 ≠ 0) :
    deriv (fun y ↦ (1 - y * qk) / (1 - y * q0)) y = (-(qk - q0)) / (1 - y * q0) ^ 2 := by
  have hder : HasDerivAt (fun y ↦ (1 - y * qk) / (1 - y * q0)) _ y :=
    (((hasDerivAt_id' _).mul_const qk).const_sub 1).fun_div (((hasDerivAt_id' _).mul_const q0).const_sub 1) hne
  rw [hder.deriv]
  ring

end LateralDiffusionInAFrontIlluminated
